import Mathlib

/-!
# Suppressor leakage against electro-osmotic drag in a plating-cell membrane

A cation-conducting membrane of thickness l separates the anolyte from the catholyte of a copper plating cell. A neutral, non-reacting polymer suppressor diffuses towards the anolyte, while water dragged by the ionic current carries it towards the catholyte. The membrane is in a steady state, with partition equilibrium at both faces.

The position x is the distance from the anolyte face, w the drag velocity of the suppressor inside the membrane, d its diffusion coefficient there and k its partition coefficient (membrane over solution). The suppressor concentrations in the catholyte and the anolyte are cc and ca. At x, prof is the suppressor concentration per total membrane volume. The leakage per membrane area and time is flux, positive towards the anolyte. The Péclet number is w·l/d.
-/

open Real

namespace SuppressorLeakageAgainstElectroOsmoticDrag

/-- For the stated concentration profile, d times the concentration gradient at x minus the drag flux w·prof equals the stated leakage flux, which does not depend on x. -/
theorem steady_profile_satisfies_drag_diffusion_flux_equation (x l w d k cc ca flux prof : ℝ) (hx : 0 < x) (hl : 0 < l) (hw : 0 < w) (hd : 0 < d)
    (hk : 0 < k) (hcc : 0 < cc) (hca : 0 < ca) (hne : exp (w * l / d) - 1 ≠ 0)
    (eflux : flux = k * w * (cc - ca * exp (w * l / d)) / (exp (w * l / d) - 1))
    (eprof : prof = k * (ca * (exp (w * l / d) - exp (w * x / d)) + cc * (exp (w * x / d) - 1)) / (exp (w * l / d) - 1)) :
    d * deriv (fun x ↦ k * (ca * (exp (w * l / d) - exp (w * x / d)) + cc * (exp (w * x / d) - 1)) / (exp (w * l / d) - 1)) x - w * prof = flux := by
  subst eprof eflux
  have hder : HasDerivAt (fun x ↦ k * (ca * (exp (w * l / d) - exp (w * x / d)) + cc * (exp (w * x / d) - 1)) / (exp (w * l / d) - 1)) _ x :=
    (((((((hasDerivAt_id' _).const_mul w).div_const d).exp.const_sub (exp (w * l / d))).const_mul ca).fun_add (((((hasDerivAt_id' _).const_mul w).div_const d).exp.sub_const 1).const_mul cc)).const_mul k).div_const (exp (w * l / d) - 1)
  rw [hder.deriv]
  field_simp
  ring

/-- At the catholyte face, x = l, the steady concentration profile takes the partition-equilibrium value k·cc. -/
theorem steady_profile_at_catholyte_face (l w d k cc ca : ℝ) (hl : 0 < l) (hw : 0 < w) (hd : 0 < d) (hk : 0 < k) (hcc : 0 < cc)
    (hca : 0 < ca) (hne : exp (w * l / d) - 1 ≠ 0) :
    k * (ca * (exp (w * l / d) - exp (w * l / d)) + cc * (exp (w * l / d) - 1)) / (exp (w * l / d) - 1) = k * cc := by
  field_simp
  ring

end SuppressorLeakageAgainstElectroOsmoticDrag
